import Mathlib

/-!
# Kick-out diffusion of platinum in silicon

In silicon, interstitial platinum becomes immobile substitutional platinum by creating a self-interstitial. All species are dilute, the reaction is in local equilibrium, and self-interstitials vanish only at the surfaces.

D and D1 are the diffusivities of self-interstitials and interstitial platinum. A and S are the equilibrium concentrations of self-interstitials and substitutional platinum. With interstitial platinum at its equilibrium concentration ca, substitutional platinum at concentration y coexists with self-interstitials at A·S/y.

Small ripples of wavenumber k and decay rate q are added to uniform concentrations cs (substitutional platinum), cv (self-interstitials) and ca. The balances and mass action give the ripple condition 1/(cs·q) = 1/(cv·(D·k² − q)) + 1/(ca·(D1·k² − q)). Its last term is absent if interstitial platinum stays fixed at ca. The decay rate is called q0 in that case and q1 otherwise; z is q1 divided by D·cv·k²/cs.
-/

open Real

namespace KickOutDiffusionOfPlatinumIn

/-- The derivative of the self-interstitial concentration A·S/y with respect to the substitutional platinum concentration y, multiplied by −D, equals (D·A/S)·(S/y)². -/
theorem neg_diffusivity_mul_self_interstitial_slope (y D A S : ℝ) (hy : 0 < y) (hD : 0 < D) (hA : 0 < A) (hS : 0 < S) :
    (-D) * deriv (fun y ↦ A * S / y) y = D * A / S * (S / y) ^ 2 := by
  have hder : HasDerivAt (fun y ↦ A * S / y) _ y :=
    (hasDerivAt_const _ (A * S)).fun_div (hasDerivAt_id' _) (by positivity)
  rw [hder.deriv]
  field_simp
  ring

/-- The decay rate q0 = D·cv·k²/(cs + cv) satisfies the ripple condition for interstitial platinum fixed at ca. -/
theorem decay_rate_satisfies_ripple_condition_at_fixed_interstitial_platinum (D k cs cv q0 : ℝ) (hD : 0 < D) (hk : 0 < k) (hcs : 0 < cs) (hcv : 0 < cv)
    (hne : cv * (D * k ^ 2 - q0) ≠ 0) (eq0 : q0 = D * cv * k ^ 2 / (cs + cv)) :
    1 / (cs * q0) = 1 / (cv * (D * k ^ 2 - q0)) := by
  subst eq0
  grind

/-- The left side minus the right side of the full ripple condition, multiplied by D·cv·k², is expressed through the scaled decay rate z and the ratios cv/cs, D/D1 and D·cv/(D1·ca). -/
theorem ripple_condition_difference_in_scaled_form (D k D1 cs cv ca z q1 : ℝ) (hD : 0 < D) (hk : 0 < k) (hD1 : 0 < D1) (hcs : 0 < cs)
    (hcv : 0 < cv) (hca : 0 < ca) (hz : 0 < z) (hne : cv * (D * k ^ 2 - q1) ≠ 0)
    (hne1 : ca * (D1 * k ^ 2 - q1) ≠ 0) (hne2 : 1 - z * cv / cs ≠ 0)
    (hne3 : 1 - z * cv / cs * D / D1 ≠ 0) (eq1 : q1 = z * D * cv / cs * k ^ 2) :
    (1 / (cs * q1) - 1 / (cv * (D * k ^ 2 - q1)) - 1 / (ca * (D1 * k ^ 2 - q1))) * D * cv * k ^ 2 = 1 / z - 1 / (1 - z * cv / cs) - D * cv / (D1 * ca) / (1 - z * cv / cs * D / D1) := by
  subst eq1
  field_simp

end KickOutDiffusionOfPlatinumIn
